import Mathlib

/-!
# Hemispherical islands on a flat substrate: thickness added per cycle and island density

An oxide is deposited in cycles on a flat substrate that carries N point nuclei per unit area, all present before the first cycle. Each nucleus grows into a hemispherical island whose radius increases by the length g per cycle, so that after n cycles the island radius is r = gn. The islands are assumed not to overlap. The mean thickness, defined as the oxide volume per substrate area with bare areas included, is then h = (2π/3)Nr³, or h(n) = (2π/3)Ng³n³ as a function of the cycle number. The fraction of the substrate covered by the islands is θ = πNr². These expressions for h and θ are taken as given, and the theorems are algebraic identities between them. N, g, n and r are treated as positive real numbers.
-/

open Real

namespace HemisphericalIslandsOnAFlatSubstrate

/-- For the cubic law h(n) = (2π/3)Ng³n³, the mean thickness added by the nth cycle, h(n) − h(n − 1), equals 2πNg³(n² − n + 1/3). -/
theorem thickness_increment_of_nth_cycle (g n N : ℝ) (hg : 0 < g) (hn : 0 < n) (hN : 0 < N) :
    2 * π * N * g ^ 3 * (n ^ 3 - (n - 1) ^ 3) / 3 = 2 * π * N * g ^ 3 * (n ^ 2 - n + 1 / 3) := by
  ring

/-- With the covered fraction θ = πNr² and the mean thickness h = (2π/3)Nr³ taken at the same island radius r, the quantity 4θ³/(9πh²) equals the number N of islands per unit area. -/
theorem island_density_from_coverage_and_mean_thickness (r N : ℝ) (hr : 0 < r) (hN : 0 < N) :
    4 * (π * N * r ^ 2) ^ 3 / (9 * π * (2 * π * N * r ^ 3 / 3) ^ 2) = N := by
  field_simp
  ring

end HemisphericalIslandsOnAFlatSubstrate
